import Mathlib

/-!
# FLL and AMF double counting and the level shifts of a d shell

A shell of angular momentum L has 2L+1 orbitals. Opposite-spin electron pairs cost u on average, equal-spin pairs u−jh, where jh is Hund's exchange. Nu and Nd are the spin-up and spin-down occupancies. EFLL and EAMF are the double-counting energies in the fully localised limit (FLL) and around mean field (AMF); VFLL and VAMF are the spin-up potentials. Their formulas are premises.

For a d shell (L=2), n1, …, n5 are the spin-up orbital occupations, Ns is their sum, and pairs sums their products over distinct pairs. The function differentiated with respect to n1 is the part of the Hartree–Fock energy involving spin-up occupations, for an isotropic interaction and diagonal density matrix; its derivative is orbital 1's self-energy. VFp is the FLL potential of an unpolarised shell holding x electrons. Parameters and variable occupations are assumed positive.
-/

open Real

namespace FllAndAmfDoubleCountingAnd

/-- The FLL energy equals u for each of the Nu·Nd opposite-spin pairs plus u − jh for each of the Nu(Nu − 1)/2 + Nd(Nd − 1)/2 equal-spin pairs. -/
theorem fll_energy_as_opposite_and_equal_spin_pairs (u jh Nu Nd EFLL : ℝ) (hu : 0 < u) (hjh : 0 < jh) (hNu : 0 < Nu) (hNd : 0 < Nd)
    (eEFLL : EFLL = u * (Nu + Nd) * (Nu + Nd - 1) / 2 - jh * (Nu * (Nu - 1) + Nd * (Nd - 1)) / 2) :
    EFLL = u * Nu * Nd + (u - jh) / 2 * (Nu * (Nu - 1) + Nd * (Nd - 1)) := by
  subst eEFLL
  ring

/-- The spin-up FLL potential splits into an opposite-spin term u·Nd and an equal-spin term (u − jh)(Nu − 1/2). -/
theorem fll_potential_as_opposite_and_equal_spin_terms (u jh Nu Nd VFLL : ℝ) (hu : 0 < u) (hjh : 0 < jh) (hNu : 0 < Nu) (hNd : 0 < Nd)
    (eVFLL : VFLL = u * (Nu + Nd - 1 / 2) - jh * (Nu - 1 / 2)) :
    VFLL = u * Nd + (u - jh) * (Nu - 1 / 2) := by
  subst eVFLL
  ring

/-- The AMF energy minus the FLL energy is (u − jh)/2 times the sum, over both spins, of the spin occupancy multiplied by the empty fraction of that spin's 2L + 1 orbitals. -/
theorem amf_energy_minus_fll_energy (u jh Nu Nd L EAMF EFLL : ℝ) (hu : 0 < u) (hjh : 0 < jh) (hNu : 0 < Nu) (hNd : 0 < Nd)
    (hL : 0 < L)
    (eEAMF : EAMF = u * Nu * Nd + (u - jh) / 2 * (2 * L / (2 * L + 1)) * (Nu ^ 2 + Nd ^ 2))
    (eEFLL : EFLL = u * (Nu + Nd) * (Nu + Nd - 1) / 2 - jh * (Nu * (Nu - 1) + Nd * (Nd - 1)) / 2) :
    EAMF - EFLL = (u - jh) / 2 * (Nu * (1 - Nu / (2 * L + 1)) + Nd * (1 - Nd / (2 * L + 1))) := by
  subst eEFLL eEAMF
  field_simp
  ring

/-- The spin-up FLL potential minus the AMF one is u − jh times the deviation of the spin-up filling Nu/(2L + 1) from one half. -/
theorem fll_potential_minus_amf_potential (u jh Nu Nd L VAMF VFLL : ℝ) (hu : 0 < u) (hjh : 0 < jh) (hNu : 0 < Nu) (hNd : 0 < Nd)
    (hL : 0 < L) (eVAMF : VAMF = u * Nd + (u - jh) * Nu * 2 * L / (2 * L + 1))
    (eVFLL : VFLL = u * (Nu + Nd - 1 / 2) - jh * (Nu - 1 / 2)) :
    VFLL - VAMF = (u - jh) * (Nu / (2 * L + 1) - 1 / 2) := by
  subst eVFLL eVAMF
  field_simp
  ring

/-- The derivative of the isotropic Hartree–Fock energy of a d shell with respect to n1, the self-energy of that orbital, is u·Nd + (u − jh)(Ns − n1). -/
theorem isotropic_hartree_fock_self_energy (u jh Nd n1 n2 n3 n4 n5 Ns : ℝ) (hu : 0 < u) (hjh : 0 < jh) (hNd : 0 < Nd) (hn1 : 0 < n1)
    (hn2 : 0 < n2) (hn3 : 0 < n3) (hn4 : 0 < n4) (hn5 : 0 < n5)
    (eNs : Ns = n1 + n2 + n3 + n4 + n5) :
    deriv (fun n1 ↦ u * (n1 + n2 + n3 + n4 + n5) * Nd + (u - jh) * (n1 * n2 + n1 * n3 + n1 * n4 + n1 * n5 + n2 * n3 + n2 * n4 + n2 * n5 + n3 * n4 + n3 * n5 + n4 * n5)) n1 = u * Nd + (u - jh) * (Ns - n1) := by
  subst eNs
  have hder : HasDerivAt (fun n1 ↦ u * (n1 + n2 + n3 + n4 + n5) * Nd + (u - jh) * (n1 * n2 + n1 * n3 + n1 * n4 + n1 * n5 + n2 * n3 + n2 * n4 + n2 * n5 + n3 * n4 + n3 * n5 + n4 * n5)) _ n1 :=
    (((((((hasDerivAt_id' _).add_const n2).add_const n3).add_const n4).add_const n5).const_mul u).mul_const Nd).fun_add ((((((((((((hasDerivAt_id' _).mul_const n2).fun_add ((hasDerivAt_id' _).mul_const n3)).fun_add ((hasDerivAt_id' _).mul_const n4)).fun_add ((hasDerivAt_id' _).mul_const n5)).add_const (n2 * n3)).add_const (n2 * n4)).add_const (n2 * n5)).add_const (n3 * n4)).add_const (n3 * n5)).add_const (n4 * n5)).const_mul (u - jh))
  rw [hder.deriv]
  ring

/-- The isotropic Hartree–Fock self-energy of a d orbital with occupation n1, minus the FLL potential at the actual occupancies, is (u − jh)(1/2 − n1). -/
theorem fll_level_shift (u jh Nd n1 n2 n3 n4 n5 Ns : ℝ) (hu : 0 < u) (hjh : 0 < jh) (hNd : 0 < Nd) (hn1 : 0 < n1)
    (hn2 : 0 < n2) (hn3 : 0 < n3) (hn4 : 0 < n4) (hn5 : 0 < n5)
    (eNs : Ns = n1 + n2 + n3 + n4 + n5) :
    deriv (fun n1 ↦ u * (n1 + n2 + n3 + n4 + n5) * Nd + (u - jh) * (n1 * n2 + n1 * n3 + n1 * n4 + n1 * n5 + n2 * n3 + n2 * n4 + n2 * n5 + n3 * n4 + n3 * n5 + n4 * n5)) n1 - (u * (Ns + Nd - 1 / 2) - jh * (Ns - 1 / 2)) = (u - jh) * (1 / 2 - n1) := by
  subst eNs
  have hder : HasDerivAt (fun n1 ↦ u * (n1 + n2 + n3 + n4 + n5) * Nd + (u - jh) * (n1 * n2 + n1 * n3 + n1 * n4 + n1 * n5 + n2 * n3 + n2 * n4 + n2 * n5 + n3 * n4 + n3 * n5 + n4 * n5)) _ n1 :=
    (((((((hasDerivAt_id' _).add_const n2).add_const n3).add_const n4).add_const n5).const_mul u).mul_const Nd).fun_add ((((((((((((hasDerivAt_id' _).mul_const n2).fun_add ((hasDerivAt_id' _).mul_const n3)).fun_add ((hasDerivAt_id' _).mul_const n4)).fun_add ((hasDerivAt_id' _).mul_const n5)).add_const (n2 * n3)).add_const (n2 * n4)).add_const (n2 * n5)).add_const (n3 * n4)).add_const (n3 * n5)).add_const (n4 * n5)).const_mul (u - jh))
  rw [hder.deriv]
  ring

/-- The isotropic Hartree–Fock self-energy of a d orbital with occupation n1, minus the AMF potential at the actual occupancies, is (u − jh)(Ns/5 − n1), where Ns/5 is the mean occupation of its spin channel. -/
theorem amf_level_shift (u jh Nd n1 n2 n3 n4 n5 Ns : ℝ) (hu : 0 < u) (hjh : 0 < jh) (hNd : 0 < Nd) (hn1 : 0 < n1)
    (hn2 : 0 < n2) (hn3 : 0 < n3) (hn4 : 0 < n4) (hn5 : 0 < n5)
    (eNs : Ns = n1 + n2 + n3 + n4 + n5) :
    deriv (fun n1 ↦ u * (n1 + n2 + n3 + n4 + n5) * Nd + (u - jh) * (n1 * n2 + n1 * n3 + n1 * n4 + n1 * n5 + n2 * n3 + n2 * n4 + n2 * n5 + n3 * n4 + n3 * n5 + n4 * n5)) n1 - (u * Nd + (u - jh) * Ns * 2 * 2 / (2 * 2 + 1)) = (u - jh) * (Ns / 5 - n1) := by
  subst eNs
  have hder : HasDerivAt (fun n1 ↦ u * (n1 + n2 + n3 + n4 + n5) * Nd + (u - jh) * (n1 * n2 + n1 * n3 + n1 * n4 + n1 * n5 + n2 * n3 + n2 * n4 + n2 * n5 + n3 * n4 + n3 * n5 + n4 * n5)) _ n1 :=
    (((((((hasDerivAt_id' _).add_const n2).add_const n3).add_const n4).add_const n5).const_mul u).mul_const Nd).fun_add ((((((((((((hasDerivAt_id' _).mul_const n2).fun_add ((hasDerivAt_id' _).mul_const n3)).fun_add ((hasDerivAt_id' _).mul_const n4)).fun_add ((hasDerivAt_id' _).mul_const n5)).add_const (n2 * n3)).add_const (n2 * n4)).add_const (n2 * n5)).add_const (n3 * n4)).add_const (n3 * n5)).add_const (n4 * n5)).const_mul (u - jh))
  rw [hder.deriv]
  ring

/-- For a filled d orbital (n1 = 1), the isotropic Hartree–Fock self-energy minus the FLL potential is −(u − jh)/2. -/
theorem fll_shift_of_filled_orbital (u jh Nd n2 n3 n4 n5 : ℝ) (hu : 0 < u) (hjh : 0 < jh) (hNd : 0 < Nd) (hn2 : 0 < n2)
    (hn3 : 0 < n3) (hn4 : 0 < n4) (hn5 : 0 < n5) :
    deriv (fun n1 ↦ u * (n1 + n2 + n3 + n4 + n5) * Nd + (u - jh) * (n1 * n2 + n1 * n3 + n1 * n4 + n1 * n5 + n2 * n3 + n2 * n4 + n2 * n5 + n3 * n4 + n3 * n5 + n4 * n5)) 1 - (u * (1 + n2 + n3 + n4 + n5 + Nd - 1 / 2) - jh * (1 + n2 + n3 + n4 + n5 - 1 / 2)) = (-(u - jh)) / 2 := by
  have hder : HasDerivAt (fun n1 ↦ u * (n1 + n2 + n3 + n4 + n5) * Nd + (u - jh) * (n1 * n2 + n1 * n3 + n1 * n4 + n1 * n5 + n2 * n3 + n2 * n4 + n2 * n5 + n3 * n4 + n3 * n5 + n4 * n5)) _ 1 :=
    (((((((hasDerivAt_id' _).add_const n2).add_const n3).add_const n4).add_const n5).const_mul u).mul_const Nd).fun_add ((((((((((((hasDerivAt_id' _).mul_const n2).fun_add ((hasDerivAt_id' _).mul_const n3)).fun_add ((hasDerivAt_id' _).mul_const n4)).fun_add ((hasDerivAt_id' _).mul_const n5)).add_const (n2 * n3)).add_const (n2 * n4)).add_const (n2 * n5)).add_const (n3 * n4)).add_const (n3 * n5)).add_const (n4 * n5)).const_mul (u - jh))
  rw [hder.deriv]
  ring

/-- For an empty d orbital (n1 = 0), the isotropic Hartree–Fock self-energy minus the FLL potential is +(u − jh)/2. -/
theorem fll_shift_of_empty_orbital (u jh Nd n2 n3 n4 n5 : ℝ) (hu : 0 < u) (hjh : 0 < jh) (hNd : 0 < Nd) (hn2 : 0 < n2)
    (hn3 : 0 < n3) (hn4 : 0 < n4) (hn5 : 0 < n5) :
    deriv (fun n1 ↦ u * (n1 + n2 + n3 + n4 + n5) * Nd + (u - jh) * (n1 * n2 + n1 * n3 + n1 * n4 + n1 * n5 + n2 * n3 + n2 * n4 + n2 * n5 + n3 * n4 + n3 * n5 + n4 * n5)) 0 - (u * (0 + n2 + n3 + n4 + n5 + Nd - 1 / 2) - jh * (0 + n2 + n3 + n4 + n5 - 1 / 2)) = (u - jh) / 2 := by
  have hder : HasDerivAt (fun n1 ↦ u * (n1 + n2 + n3 + n4 + n5) * Nd + (u - jh) * (n1 * n2 + n1 * n3 + n1 * n4 + n1 * n5 + n2 * n3 + n2 * n4 + n2 * n5 + n3 * n4 + n3 * n5 + n4 * n5)) _ 0 :=
    (((((((hasDerivAt_id' _).add_const n2).add_const n3).add_const n4).add_const n5).const_mul u).mul_const Nd).fun_add ((((((((((((hasDerivAt_id' _).mul_const n2).fun_add ((hasDerivAt_id' _).mul_const n3)).fun_add ((hasDerivAt_id' _).mul_const n4)).fun_add ((hasDerivAt_id' _).mul_const n5)).add_const (n2 * n3)).add_const (n2 * n4)).add_const (n2 * n5)).add_const (n3 * n4)).add_const (n3 * n5)).add_const (n4 * n5)).const_mul (u - jh))
  rw [hder.deriv]
  ring

/-- In one spin channel of a d shell, the Hartree–Fock pair count minus the FLL count Ns(Ns − 1)/2 is half the sum of n(1 − n) over the five orbital occupations n. -/
theorem equal_spin_pair_count_minus_fll_count (n1 n2 n3 n4 n5 Ns pairs : ℝ) (hn1 : 0 < n1) (hn2 : 0 < n2) (hn3 : 0 < n3) (hn4 : 0 < n4)
    (hn5 : 0 < n5) (eNs : Ns = n1 + n2 + n3 + n4 + n5)
    (epairs : pairs = n1 * n2 + n1 * n3 + n1 * n4 + n1 * n5 + n2 * n3 + n2 * n4 + n2 * n5 + n3 * n4 + n3 * n5 + n4 * n5) :
    pairs - Ns * (Ns - 1) / 2 = (n1 * (1 - n1) + n2 * (1 - n2) + n3 * (1 - n3) + n4 * (1 - n4) + n5 * (1 - n5)) / 2 := by
  subst epairs eNs
  ring

/-- In one spin channel of a d shell, the Hartree–Fock pair count minus the AMF count (2/5)Ns² is minus half the sum of the squared deviations of the five occupations from their mean Ns/5. -/
theorem equal_spin_pair_count_minus_amf_count (n1 n2 n3 n4 n5 Ns pairs : ℝ) (hn1 : 0 < n1) (hn2 : 0 < n2) (hn3 : 0 < n3) (hn4 : 0 < n4)
    (hn5 : 0 < n5) (eNs : Ns = n1 + n2 + n3 + n4 + n5)
    (epairs : pairs = n1 * n2 + n1 * n3 + n1 * n4 + n1 * n5 + n2 * n3 + n2 * n4 + n2 * n5 + n3 * n4 + n3 * n5 + n4 * n5) :
    pairs - 2 / 5 * Ns ^ 2 = (-((n1 - Ns / 5) ^ 2 + (n2 - Ns / 5) ^ 2 + (n3 - Ns / 5) ^ 2 + (n4 - Ns / 5) ^ 2 + (n5 - Ns / 5) ^ 2)) / 2 := by
  subst epairs eNs
  ring

/-- With x/2 electrons of each spin, the FLL potential reduces to u(x − 1/2) − jh(x − 1)/2. -/
theorem fll_potential_of_unpolarised_shell (u jh x VFp : ℝ) (hu : 0 < u) (hjh : 0 < jh) (hx : 0 < x)
    (eVFp : VFp = u * (x / 2 + x / 2 - 1 / 2) - jh * (x / 2 - 1 / 2)) :
    VFp = u * (x - 1 / 2) - jh * (x - 1) / 2 := by
  subst eVFp
  ring

end FllAndAmfDoubleCountingAnd
